import Mathlib

/-!
# Impurity scattering in a two-band superconductor: pair amplitudes, gap variance and averaged coupling

Consider a weakly coupled two-band superconductor at its transition temperature, with isotropic gaps and nonmagnetic Born scattering. D1, D2 are the gaps; p = n₁ and 1 − p = n₂ are density-of-states fractions, defining ⟨Δ⟩ = p·D1 + (1 − p)·D2. Interband rates obey n₁γ₁₂ = n₂γ₂₁. G is Γ = ħ(γ₁₂ + γ₂₁)/2, so ħγ₁₂/2 = G(1 − p) and ħγ₂₁/2 = G·p. At Matsubara energy om = ω, pair amplitudes satisfy ωfᵢ + (ħ/2)Σⱼγᵢⱼ(fᵢ − fⱼ) = Δᵢ.

For symmetric pairing couplings Vᵢⱼ, v is V₁₂, y is the clean gap ratio r = Δ₂/Δ₁, and a is the clean effective coupling λ = n₁V₁₁ + n₂V₁₂r = n₂V₂₂ + n₁V₁₂/r. Under strong scattering, the averaged coupling ΣᵢⱼnᵢVᵢⱼnⱼ determines the transition temperature. All variables in the theorems are assumed positive.
-/

open Real

namespace ImpurityScatteringInATwoBand

/-- The amplitudes fᵢ = ⟨Δ⟩/ω + (Δᵢ − ⟨Δ⟩)/(ω + Γ) satisfy the equation of band 1, ωf₁ + Γn₂(f₁ − f₂) = Δ₁. -/
theorem pair_amplitudes_satisfy_band_one_equation (D1 D2 om G p : ℝ) (hD1 : 0 < D1) (hD2 : 0 < D2) (hom : 0 < om) (hG : 0 < G) (hp : 0 < p) :
    om * ((p * D1 + (1 - p) * D2) / om + (D1 - (p * D1 + (1 - p) * D2)) / (om + G)) + G * (1 - p) * ((D1 - (p * D1 + (1 - p) * D2)) / (om + G) - (D2 - (p * D1 + (1 - p) * D2)) / (om + G)) = D1 := by
  field_simp
  ring

/-- The amplitudes fᵢ = ⟨Δ⟩/ω + (Δᵢ − ⟨Δ⟩)/(ω + Γ) satisfy the equation of band 2, ωf₂ + Γn₁(f₂ − f₁) = Δ₂. -/
theorem pair_amplitudes_satisfy_band_two_equation (D1 D2 om G p : ℝ) (hD1 : 0 < D1) (hD2 : 0 < D2) (hom : 0 < om) (hG : 0 < G) (hp : 0 < p) :
    om * ((p * D1 + (1 - p) * D2) / om + (D2 - (p * D1 + (1 - p) * D2)) / (om + G)) + G * p * ((D2 - (p * D1 + (1 - p) * D2)) / (om + G) - (D1 - (p * D1 + (1 - p) * D2)) / (om + G)) = D2 := by
  field_simp
  ring

/-- The variance of the gap over the two bands, weighted by the density-of-states fractions, is ⟨Δ²⟩ − ⟨Δ⟩² = n₁n₂(Δ₁ − Δ₂)². -/
theorem gap_variance_eq_weighted_squared_gap_difference (D1 D2 p : ℝ) (hD1 : 0 < D1) (hD2 : 0 < D2) (hp : 0 < p) :
    p * D1 ^ 2 + (1 - p) * D2 ^ 2 - (p * D1 + (1 - p) * D2) ^ 2 = p * (1 - p) * (D1 - D2) ^ 2 := by
  ring

/-- With V₁₁ = (λ − n₂V₁₂r)/n₁ and V₂₂ = (λ − n₁V₁₂/r)/n₂ from the clean relations, and n₂ ≠ 0, the averaged coupling n₁²V₁₁ + 2n₁n₂V₁₂ + n₂²V₂₂ equals λ − n₁n₂V₁₂(1 − r)²/r. -/
theorem averaged_coupling_in_terms_of_clean_coupling_and_gap_ratio (a v y p : ℝ) (ha : 0 < a) (hv : 0 < v) (hy : 0 < y) (hp : 0 < p) (hne : 1 - p ≠ 0) :
    p ^ 2 * (a - v * (1 - p) * y) / p + 2 * p * (1 - p) * v + (1 - p) ^ 2 * (a - v * p / y) / (1 - p) = a - p * (1 - p) * v * (1 - y) ^ 2 / y := by
  field_simp
  ring

end ImpurityScatteringInATwoBand
